import Mathlib

/-!
# Current and discharge identities for a gain cell written through a one-level channel

A gain cell's storage node (capacitance C, voltage V) connects to a bit line (voltage V_B) through one spinless level, exchanging electrons with each at rate Γ. The level's gate-controlled energy ε is measured from a grounded contact's Fermi energy. With a = exp(ε/k_BT) and u = k_BT/q (temperature T, elementary charge q), the contact occupation is f(V) = 1/(1+a·exp(V/u)). The level's occupation is taken as stationary, giving the discharge current I₀[f(V_B)−f(V)], where I₀ = qΓ/2.

In the theorems all variables are positive: f1 = f(V_B), f2 = f(V), v = V/u, vb = V_B/u, w = exp(V/u)−1. Dd is the node's voltage drop from V₁ with the bit line grounded, ls = u·ln[(1−exp(−V₁/u))/(1−exp(−(V₁−Dd)/u))] is the voltage arising from reverse flow, and Qq = I₀t/C for a prescribed time t. The discharge time τ = (C/I₀)(1+a)[Dd+(1+1/a)·ls] is taken as given.
-/

open Real

namespace CurrentAndDischargeIdentitiesForA

/-- When the level's occupation is the mean P = (f1 + f2)/2, the net inflows from the bit line and the node, f1 − P and f2 − P in units of Γ, sum to zero. -/
theorem mean_occupation_balances_flows (f1 f2 : ℝ) (hf1 : 0 < f1) (hf2 : 0 < f2) :
    f1 - (f1 + f2) / 2 + (f2 - (f1 + f2) / 2) + 1 = 1 := by
  ring

/-- At the level occupation P = (f1 + f2)/2, the electron flow into the node in units of Γ, P − f2, is half the difference of the contact occupations. -/
theorem flow_into_node_eq_half_occupation_difference (f1 f2 : ℝ) (hf1 : 0 < f1) (hf2 : 0 < f2) :
    (f1 + f2) / 2 - f2 = (f1 - f2) / 2 := by
  ring

/-- With the bit line grounded, the discharge current in units of I₀, f(0) − f(V), equals a(exp(v) − 1)/[(1 + a)(1 + a·exp(v))]. -/
theorem grounded_bit_line_current_formula (a v : ℝ) (ha : 0 < a) (hv : 0 < v) :
    1 / (1 + a) - 1 / (1 + a * exp v) = a * (exp v - 1) / ((1 + a) * (1 + a * exp v)) := by
  field_simp
  ring

/-- With x = 1 + w, the factor (1 + ax)/[x(x − 1)] in the discharge-time integrand splits into (1 + a)/(x − 1) − 1/x. -/
theorem discharge_integrand_partial_fractions (a w : ℝ) (ha : 0 < a) (hw : 0 < w) :
    (1 + a * (1 + w)) / ((1 + w) * w) = (1 + a) / w - 1 / (1 + w) := by
  field_simp
  ring

/-- With Q standing for the scaled discharge time I₀τ/C = (1 + a)[Dd + (1 + 1/a)·ls], the gate parameter a satisfies (Dd + ls)a² + ls = (Q − Dd − 2·ls)a. -/
theorem discharge_time_gives_quadratic_in_a (a Dd ls : ℝ) (ha : 0 < a) (hDd : 0 < Dd) (hls : 0 < ls) :
    (Dd + ls) * a ^ 2 + ls = ((1 + a) * (Dd + (1 + 1 / a) * ls) - Dd - 2 * ls) * a := by
  field_simp
  ring

/-- The discriminant of the quadratic (Dd + ls)a² − (Qq − Dd − 2·ls)a + ls in the gate parameter a equals (Qq − Dd)² − 4·ls·Qq. -/
theorem gate_quadratic_discriminant (Dd Qq ls : ℝ) (hDd : 0 < Dd) (hQq : 0 < Qq) (hls : 0 < ls) :
    (Qq - Dd - 2 * ls) ^ 2 - 4 * ls * (Dd + ls) = (Qq - Dd) ^ 2 - 4 * ls * Qq := by
  ring

/-- The current that charges the node, f(V) − f(V_B) in units of I₀, equals the discharge current into a grounded bit line with a replaced by exp(−vb)/a and v replaced by vb − v. -/
theorem charging_current_eq_mirrored_discharge_current (a v vb : ℝ) (ha : 0 < a) (hv : 0 < v) (hvb : 0 < vb) :
    1 / (1 + a * exp v) - 1 / (1 + a * exp vb) = 1 / (1 + exp (-vb) / a) - 1 / (1 + exp (-vb) * exp (vb - v) / a) := by
  simp only [Real.exp_add, Real.exp_sub, Real.exp_neg]
  field_simp
  ring

end CurrentAndDischargeIdentitiesForA
